import Mathlib

/-!
# Die testing before multichip assembly: a second test pass and false rejects

Dies are tested before they are mounted in multichip modules. Each die is defective with probability p, independently of the others. One test of one die costs ka and rejects a defective die with probability d. Each defective die that is mounted adds a downstream cost kb.

Dies that pass the first test may be tested a second time at the same cost ka. The second pass again catches a defective die with probability d, independently of the first. In this case good dies always pass.

In a separate case, with a single test pass, good dies may also be rejected. Then g is the probability that the test rejects a good die, multiplied by the cost of supplying another good die. The break-even fraction is the defective fraction at which testing a die and mounting it untested have the same mean cost.
-/

open Real

namespace DieTestingBeforeMultichipAssemblyA

/-- The mean cost per die with two test passes, minus that with one pass, equals the fraction of dies that pass the first test times the net cost of retesting one of them. This net cost is the test cost ka less d · kb times the defective fraction p(1 − d)/(1 − d · p) among the passed dies. -/
theorem added_cost_of_second_test_pass (p d ka kb : ℝ) (hp : 0 < p) (hd : 0 < d) (hka : 0 < ka) (hkb : 0 < kb)
    (hne : 1 - d * p ≠ 0) :
    ka + (1 - d * p) * ka + p * (1 - d) ^ 2 * kb - (ka + p * (1 - d) * kb) = (1 - d * p) * (ka - d * kb * p * (1 - d) / (1 - d * p)) := by
  field_simp
  ring

/-- The break-even defective fraction with false rejects, (ka + g)/(d · kb + g), minus the one without them, ka/(d · kb), equals g(d · kb − ka)/(d · kb(d · kb + g)). -/
theorem break_even_fraction_shift_from_false_rejects (d ka kb g : ℝ) (hd : 0 < d) (hka : 0 < ka) (hkb : 0 < kb) (hg : 0 < g) :
    (ka + g) / (d * kb + g) - ka / (d * kb) = g * (d * kb - ka) / (d * kb * (d * kb + g)) := by
  field_simp
  ring

end DieTestingBeforeMultichipAssemblyA
